import Mathlib

/-!
# Landau–Rumer absorption of a transverse sound quantum: kinematics and the slope of the Bose function

In an isotropic solid with linear branches, a thermal longitudinal phonon (Ω = v_L k) absorbs a quantum of a transverse wave (ω = v_T q) and stays longitudinal. With s = v_T/v_L and θ the angle between the two wave vectors, conservation of energy and wave vector requires (Ω + ω)² = Ω² + (ω/s)² + 2Ω(ω/s) cos θ. For ħω ≪ k_BT, the net absorption rate involves the slope of the Bose occupation of the phonons at temperature T.

In the first two theorems, a is the wave's angular frequency ω and sg is the speed ratio s. In the first, x is the phonon's angular frequency Ω. In the third, x is instead the reduced phonon energy ħΩ/k_BT, 1/(exp x − 1) is the Bose occupation, and the derivative is taken with respect to x.
-/

open Real

namespace LandauRumerAbsorptionOfATransverse

/-- For positive Ω, ω and s, substituting s − (1 − s²)ω/(2sΩ) for cos θ in Ω² + (ω/s)² + 2Ω(ω/s) cos θ gives (Ω + ω)². -/
theorem absorption_cosine_satisfies_conservation_condition (x a sg : ℝ) (hx : 0 < x) (ha : 0 < a) (hsg : 0 < sg) :
    x ^ 2 + (a / sg) ^ 2 + 2 * x * (a / sg) * (sg - (1 - sg ^ 2) * a / (2 * sg * x)) = (x + a) ^ 2 := by
  field_simp
  ring

/-- For positive ω and s with s ≠ 1, the expression s − (1 − s²)ω/(2sΩ) for cos θ equals −1 at the threshold Ω = (1 − s)ω/(2s). -/
theorem absorption_cosine_eq_neg_one_at_threshold (a sg : ℝ) (ha : 0 < a) (hsg : 0 < sg) (hne : 2 * sg * ((1 - sg) * a / (2 * sg)) ≠ 0) :
    sg - (1 - sg ^ 2) * a / (2 * sg * ((1 - sg) * a / (2 * sg))) = -1 := by
  grind

/-- For positive reduced energy x, minus the derivative of the Bose occupation 1/(eˣ − 1) with respect to x equals eˣ/(eˣ − 1)². -/
theorem neg_deriv_bose_occupation (x : ℝ) (hx : 0 < x) (hne : exp x - 1 ≠ 0) (hne1 : (exp x - 1) ^ 2 ≠ 0) :
    -deriv (fun x ↦ 1 / (exp x - 1)) x = exp x / (exp x - 1) ^ 2 := by
  have hder : HasDerivAt (fun x ↦ 1 / (exp x - 1)) _ x :=
    (hasDerivAt_const _ 1).fun_div ((hasDerivAt_id' _).exp.sub_const 1) hne
  rw [hder.deriv]
  ring

end LandauRumerAbsorptionOfATransverse
